import Mathlib

/-!
# Near-field energy transfer from a dipole to a metal or a conducting sheet

A point dipole of amplitude pp and angular frequency om stands perpendicular to a flat absorber at distance dd, in a lossless, non-magnetic medium of relative permittivity er. The absorber is either a metal half-space, whose relative permittivity has real part av and imaginary part b, or a thin sheet of real conductivity sg with the same medium on both sides. The absorber responds locally. The distance is small compared with 1/Kw, so the dipole field is taken as electrostatic; for the sheet, dd is also large compared with sg/(2·e0·er·om). Kw is the wave number in the medium, e0 the vacuum permittivity and cc the vacuum speed of light. Prad is the power the dipole radiates in the unbounded medium. The transfer ratio is the power passed to the absorber divided by Prad. For free-standing undoped graphene, al is the fine-structure constant and lm the vacuum wavelength.
-/

open Real

namespace NearFieldEnergyTransferFromA

/-- For the metal half-space, the expression for the total heat in the metal equals the transfer ratio from the reflected field times the radiated power. Both sides fall as the inverse third power of the distance. -/
theorem metal_heat_eq_transfer_ratio_mul_radiated_power (dd er e0 cc pp om b av Kw Prad : ℝ) (hdd : 0 < dd) (her : 0 < er) (he0 : 0 < e0)
    (hcc : 0 < cc) (hpp : 0 < pp) (hom : 0 < om) (hb : 0 < b)
    (hne : (av + er) ^ 2 + b ^ 2 ≠ 0) (eKw : Kw = √er * om / cc)
    (ePrad : Prad = om * Kw ^ 3 * pp ^ 2 / (12 * π * e0 * er)) :
    om * e0 * b / 2 * 4 * er ^ 2 / ((av + er) ^ 2 + b ^ 2) * (pp / (4 * π * e0 * er)) ^ 2 * π / (2 * dd ^ 3) = 3 / 8 / (Kw * dd) ^ 3 * 2 * er * b / ((av + er) ^ 2 + b ^ 2) * Prad := by
  subst ePrad eKw
  field_simp
  ring

/-- For the conducting sheet, the expression for the total Joule heat equals the transfer ratio from the reflected field times the radiated power. Both sides fall as the inverse fourth power of the distance. -/
theorem sheet_joule_heat_eq_transfer_ratio_mul_radiated_power (dd er e0 cc pp om sg Kw Prad : ℝ) (hdd : 0 < dd) (her : 0 < er) (he0 : 0 < e0)
    (hcc : 0 < cc) (hpp : 0 < pp) (hom : 0 < om) (hsg : 0 < sg) (eKw : Kw = √er * om / cc)
    (ePrad : Prad = om * Kw ^ 3 * pp ^ 2 / (12 * π * e0 * er)) :
    sg / 2 * (pp / (4 * π * e0 * er)) ^ 2 * 3 * π / (4 * dd ^ 4) = 9 / 16 * sg / (2 * e0 * er * om) / (Kw ^ 3 * dd ^ 4) * Prad := by
  subst ePrad eKw
  field_simp
  ring

/-- For free-standing graphene, the transfer ratio 9πα/(32(kd)⁴) with wave number k = 2π/λ equals 9α(λ/d)⁴/(512π³), where α, λ and d are al, lm and dd. -/
theorem graphene_transfer_ratio_in_wavelengths (dd al lm : ℝ) (hdd : 0 < dd) (hal : 0 < al) (hlm : 0 < lm) :
    9 * π * al / (32 * (2 * π * dd / lm) ^ 4) = 9 * al * (lm / dd) ^ 4 / (512 * π ^ 3) := by
  field_simp
  ring

end NearFieldEnergyTransferFromA
